import Mathlib

/-!
# Random adsorption of benzene on a Si(100) dimer row: four dimers and the infinite row

Benzene adsorbs irreversibly on an initially empty row of Si(100) dimers. Each molecule covers two adjacent dimers and never moves; every adjacent empty pair fills at the same constant rate k. At time t, tau = kt and x = exp(−tau); derivatives are with respect to tau.

For a row of four dimers with free ends (○ empty, ● covered), p0 is the probability of ○○○○, pE that of ●●○○ or ○○●● (summed), pM that of the jammed ○●●○, and pF that of ●●●●.

For an infinite row, P1, P2 and P3 are the probabilities that a given block of one, two or three adjacent dimers is empty, and tht = 1 − P1 is the coverage, the mean fraction of covered dimers. The theorems take closed forms for these quantities as given and check rate equations and algebraic identities.
-/

open Real

namespace RandomAdsorptionOfBenzeneOnA

/-- The probability p0 = x³ that the four-dimer row is empty satisfies dp0/dtau = −3 p0. -/
theorem empty_row_rate_equation (tau x p0 : ℝ) (htau : 0 < tau) (ex : x = exp (-tau)) (ep0 : p0 = x ^ 3) :
    deriv (fun tau ↦ (exp (-tau)) ^ 3) tau = (-3) * p0 := by
  subst ep0 ex
  have hder : HasDerivAt (fun tau ↦ (exp (-tau)) ^ 3) _ tau :=
    (hasDerivAt_id' _).fun_neg.exp.fun_pow 3
  rw [hder.deriv]
  ring

/-- The probability pE = x − x³ that only an end pair is covered satisfies dpE/dtau = 2 p0 − pE, with p0 = x³. -/
theorem end_pair_state_rate_equation (tau x p0 pE : ℝ) (htau : 0 < tau) (ex : x = exp (-tau)) (ep0 : p0 = x ^ 3)
    (epE : pE = x - x ^ 3) :
    deriv (fun tau ↦ exp (-tau) - (exp (-tau)) ^ 3) tau = 2 * p0 - pE := by
  subst epE ep0 ex
  have hder : HasDerivAt (fun tau ↦ exp (-tau) - (exp (-tau)) ^ 3) _ tau :=
    (hasDerivAt_id' _).fun_neg.exp.fun_sub ((hasDerivAt_id' _).fun_neg.exp.fun_pow 3)
  rw [hder.deriv]
  ring

/-- The probability pM = (1 − x³)/3 that the row is jammed with only its middle pair covered satisfies dpM/dtau = p0, with p0 = x³. -/
theorem middle_pair_state_rate_equation (tau x p0 : ℝ) (htau : 0 < tau) (ex : x = exp (-tau)) (ep0 : p0 = x ^ 3) :
    deriv (fun tau ↦ (1 - (exp (-tau)) ^ 3) / 3) tau = p0 := by
  subst ep0 ex
  have hder : HasDerivAt (fun tau ↦ (1 - (exp (-tau)) ^ 3) / 3) _ tau :=
    (((hasDerivAt_id' _).fun_neg.exp.fun_pow 3).const_sub 1).div_const 3
  rw [hder.deriv]
  ring

/-- The probability pF = 2/3 − x + x³/3 that the four-dimer row is full satisfies dpF/dtau = pE, with pE = x − x³. -/
theorem full_row_rate_equation (tau x pE : ℝ) (htau : 0 < tau) (ex : x = exp (-tau)) (epE : pE = x - x ^ 3) :
    deriv (fun tau ↦ 2 / 3 - exp (-tau) + (exp (-tau)) ^ 3 / 3) tau = pE := by
  subst epE ex
  have hder : HasDerivAt (fun tau ↦ 2 / 3 - exp (-tau) + (exp (-tau)) ^ 3 / 3) _ tau :=
    ((hasDerivAt_id' _).fun_neg.exp.const_sub (2 / 3)).fun_add (((hasDerivAt_id' _).fun_neg.exp.fun_pow 3).div_const 3)
  rw [hder.deriv]
  ring

/-- The closed forms of the four-dimer probabilities p0, pE, pM and pF add up to 1. -/
theorem four_dimer_probabilities_sum_to_one (tau x p0 pE pF pM : ℝ) (htau : 0 < tau) (ex : x = exp (-tau)) (ep0 : p0 = x ^ 3)
    (epE : pE = x - x ^ 3) (epF : pF = 2 / 3 - x + x ^ 3 / 3) (epM : pM = (1 - x ^ 3) / 3) :
    p0 + pE + pM + pF = 1 := by
  subst epM epF epE ep0 ex
  ring

/-- The coverage of the four-dimer row, (pE + pM)/2 + pF, equals 5/6 − x/2 − x³/3. -/
theorem four_dimer_coverage_closed_form (tau x pE pF pM : ℝ) (htau : 0 < tau) (ex : x = exp (-tau)) (epE : pE = x - x ^ 3)
    (epF : pF = 2 / 3 - x + x ^ 3 / 3) (epM : pM = (1 - x ^ 3) / 3) :
    (pE + pM) / 2 + pF = 5 / 6 - x / 2 - x ^ 3 / 3 := by
  subst epM epF epE ex
  ring

/-- With u = 1 − x, the coverage of the four-dimer row equals (3/2)u − u² + u³/3. -/
theorem four_dimer_coverage_in_powers_of_one_sub_x (tau x pE pF pM : ℝ) (htau : 0 < tau) (ex : x = exp (-tau)) (epE : pE = x - x ^ 3)
    (epF : pF = 2 / 3 - x + x ^ 3 / 3) (epM : pM = (1 - x ^ 3) / 3) :
    (pE + pM) / 2 + pF = 3 * (1 - x) / 2 - (1 - x) ^ 2 + (1 - x) ^ 3 / 3 := by
  subst epM epF epE ex
  ring

/-- In the infinite row, the probability P1 = exp(−2(1 − x)) that a dimer is empty satisfies dP1/dtau = −2 P2, with P2 = x P1. -/
theorem infinite_row_empty_dimer_rate_equation (tau x P1 P2 : ℝ) (htau : 0 < tau) (ex : x = exp (-tau))
    (eP1 : P1 = exp ((-2) * (1 - x))) (eP2 : P2 = x * P1) :
    deriv (fun tau ↦ exp ((-2) * (1 - exp (-tau)))) tau = (-2) * P2 := by
  subst eP2 eP1 ex
  have hder : HasDerivAt (fun tau ↦ exp ((-2) * (1 - exp (-tau)))) _ tau :=
    (((hasDerivAt_id' _).fun_neg.exp.const_sub 1).const_mul (-2)).exp
  rw [hder.deriv]
  ring

/-- In the infinite row, the probability P2 = x P1 that an adjacent pair is empty satisfies dP2/dtau = −P2 − 2 P3, with P1 = exp(−2(1 − x)) and P3 = x² P1. -/
theorem infinite_row_empty_pair_rate_equation (tau x P1 P2 P3 : ℝ) (htau : 0 < tau) (ex : x = exp (-tau))
    (eP1 : P1 = exp ((-2) * (1 - x))) (eP2 : P2 = x * P1) (eP3 : P3 = x ^ 2 * P1) :
    deriv (fun tau ↦ exp (-tau) * exp ((-2) * (1 - exp (-tau)))) tau = (-P2) - 2 * P3 := by
  subst eP3 eP2 eP1 ex
  have hder : HasDerivAt (fun tau ↦ exp (-tau) * exp ((-2) * (1 - exp (-tau)))) _ tau :=
    (hasDerivAt_id' _).fun_neg.exp.fun_mul (((hasDerivAt_id' _).fun_neg.exp.const_sub 1).const_mul (-2)).exp
  rw [hder.deriv]
  ring

/-- The coverage tht = 1 − exp(−2(1 − x)) of the infinite row satisfies d(tht)/dtau = 2x(1 − tht). -/
theorem infinite_row_coverage_rate_equation (tau x tht : ℝ) (htau : 0 < tau) (ex : x = exp (-tau))
    (etht : tht = 1 - exp ((-2) * (1 - x))) :
    deriv (fun tau ↦ 1 - exp ((-2) * (1 - exp (-tau)))) tau = 2 * x * (1 - tht) := by
  subst etht ex
  have hder : HasDerivAt (fun tau ↦ 1 - exp ((-2) * (1 - exp (-tau)))) _ tau :=
    (((hasDerivAt_id' _).fun_neg.exp.const_sub 1).const_mul (-2)).exp.const_sub 1
  rw [hder.deriv]
  ring

/-- The combination P1 − 2 P2 + P3, the probability that a dimer of the infinite row is empty with both neighbours covered, equals (1 − x)² exp(−2(1 − x)). -/
theorem isolated_vacancy_probability_closed_form (tau x P1 P2 P3 : ℝ) (htau : 0 < tau) (ex : x = exp (-tau))
    (eP1 : P1 = exp ((-2) * (1 - x))) (eP2 : P2 = x * P1) (eP3 : P3 = x ^ 2 * P1) :
    P1 - 2 * P2 + P3 = (1 - x) ^ 2 * exp ((-2) * (1 - x)) := by
  subst eP3 eP2 eP1 ex
  ring

end RandomAdsorptionOfBenzeneOnA
